import Mathlib

/-!
# Electron–electron coalescence in the Dirac–Coulomb problem: algebraic steps for the J = 0 amplitudes

Two nearly coalescing electrons obey the Dirac–Coulomb (DC) or Dirac–Coulomb–Gaunt (DCG) equation in atomic units, with centre of mass and nuclear potential frozen. Let w be the energy (including rest energy 2c²) minus that potential. Then r is the electron separation, x = wr, mu = 2c²/w, uu = 1−1/x, and kap = 1/(2c), half the fine-structure constant.

For relative angular momentum J = 0, a and ā are the radial amplitudes of the sum and difference of the large–large and small–small blocks, b that of the summed mixed blocks; primes denote d/dx. In the ¹S₀ channel, DC gives ā = mu·a/uu and (x²b)′ = −kap·x²(uu−mu²/uu)a; DCG gives (x²b)′ = −kap·x²(1−4/x−mu²x/(x+2))a. ampLL is the DC large–large amplitude (a+ā)/2 divided by a. To leading order in kap, mu = 1, x = r/(2·kap²) and, for ¹S₀, a = 1.
-/

open Real

namespace ElectronElectronCoalescenceInTheDirac

/-- In the DC ¹S₀ channel, the leading-order expression −x²(uu − 1/uu) for (x²b)′/kap equals 2x + 1 + 1/(x − 1), for x > 0 and x ≠ 1. -/
theorem dc_singlet_source_partial_fractions (x uu : ℝ) (hx : 0 < x) (hne : uu ≠ 0) (hne1 : x - 1 ≠ 0) (euu : uu = 1 - 1 / x) :
    (-x ^ 2) * (uu - 1 / uu) = 2 * x + 1 + 1 / (x - 1) := by
  subst euu
  field_simp
  ring

/-- In the DC ¹S₀ channel, the ratio (1 + mu/uu)/2 of the large–large amplitude to a equals ((1 + mu)x − 1)/(2(x − 1)), for mu > 0, x > 0 and x ≠ 1. -/
theorem dc_singlet_large_large_amplitude_ratio (x mu uu ampLL : ℝ) (hx : 0 < x) (hmu : 0 < mu) (hne : uu ≠ 0) (hne1 : 2 * (x - 1) ≠ 0)
    (euu : uu = 1 - 1 / x) (eampLL : ampLL = (1 + mu / uu) / 2) :
    ampLL = ((1 + mu) * x - 1) / (2 * (x - 1)) := by
  subst eampLL euu
  grind

/-- The terms kap³x²/6 and kap·x/3, taken from the large-x expansion of the DC ³P₀ amplitude a, have the ratio r/4 when x = r/(2·kap²). -/
theorem dc_triplet_term_ratio_eq_quarter_separation (r kap : ℝ) (hr : 0 < r) (hkap : 0 < kap) :
    kap ^ 3 * (r / (2 * kap ^ 2)) ^ 2 / 6 / (kap * (r / (2 * kap ^ 2)) / 3) = r / 4 := by
  field_simp
  ring

/-- In the DCG ¹S₀ channel, the leading-order expression −x²(1 − 4/x − x/(x + 2)) for (x²b)′/kap equals 2x + 4 − 8/(x + 2), for x > 0. -/
theorem dcg_singlet_source_partial_fractions (x : ℝ) (hx : 0 < x) :
    (-x ^ 2) * (1 - 4 / x - x / (x + 2)) = 2 * x + 4 - 8 / (x + 2) := by
  field_simp
  ring

end ElectronElectronCoalescenceInTheDirac
